import Mathlib

/-!
# Curvature of a wafer with a film of any thickness

A film with a uniform mismatch strain e, equal in all in-plane directions, bends the substrate it is perfectly bonded to. Both layers are uniform, linearly elastic hexagonal or trigonal crystals with the c axis along the wafer normal. The substrate alone is flat and stress-free, no external force or moment acts, deflections are small, and strain and curvature do not vary along the wafer, with the edge zone set aside.

The symbol y is the film thickness divided by the substrate thickness h, and q is the biaxial modulus of the film divided by that of the substrate. Force and moment balance give the curvature κ = 6·e·q·y·(1 + y)/(h·DD), positive when the film side is concave. DD is thus the denominator that remains beside h, DD = 1 + 4qy + 6qy² + 4qy³ + q²y⁴.
-/

open Real

namespace CurvatureOfAWaferWithA

/-- When film and substrate have equal biaxial moduli, the polynomial in the denominator of the curvature equals (1 + y)⁴. -/
theorem curvature_denominator_of_equal_moduli (y : ℝ) (hy : 0 < y) :
    1 + 4 * 1 * y + 6 * 1 * y ^ 2 + 4 * 1 * y ^ 3 + 1 ^ 2 * y ^ 4 = (1 + y) ^ 4 := by
  ring

/-- Subtracting 3qy(1 + y)² from the curvature denominator DD leaves the product (1 + qy)(1 + qy³). -/
theorem curvature_denominator_sub_eq_product (y q DD : ℝ) (hy : 0 < y) (hq : 0 < q)
    (eDD : DD = 1 + 4 * q * y + 6 * q * y ^ 2 + 4 * q * y ^ 3 + q ^ 2 * y ^ 4) :
    DD - 3 * q * y * (1 + y) ^ 2 = (1 + q * y) * (1 + q * y ^ 3) := by
  subst eDD
  ring

end CurvatureOfAWaferWithA
